import Mathlib

/-!
# A two-state silicon site in ammonia: virtual and effective nitrogen pressure

A silicon surface site, empty or holding two nitrogen atoms, sits in ideal NH₃, H₂ and N₂ at fixed pressures pa, ph, pn. It fills via channel a (2 NH₃ in, 3 H₂ out) or channel n (N₂ in). The virtual nitrogen pressure is pw = Ks·pa²·ps²/ph³, with ps the standard pressure and Ks the equilibrium constant of 2 NH₃ = N₂ + 3 H₂. Channel n alone gives half filling at nitrogen pressure phalf. The channels are assumed independent, with emptying rates ra, rn; detailed balance gives filling rates ra·pw/phalf, rn·pn/phalf. Wup and Wdn are the total filling and emptying rates. The occupation probability is f0 initially, ft at time t and fs in steady state; lam is its relaxation rate, pmean the effective pressure, Jc the steady rate of decomposition cycles. Assumed mass-action kinetics gives ra/rn = (ph/pcs)³, with crossover pressure pcs.
-/

open Real

namespace ATwoStateSiliconSiteIn

/-- The occupation ft = fs + (f0 − fs)·exp(−lam·t) satisfies the rate equation d(ft)/dt + Wdn·ft = Wup·(1 − ft) for t > 0. Here fs = pmean/(phalf + pmean), lam = (ra + rn)·(1 + pmean/phalf), and pmean = (ra·pw + rn·pn)/(ra + rn) is the rate-weighted mean of the virtual and actual nitrogen pressures. -/
theorem exponential_relaxation_solves_rate_equation (t pn pw phalf ra rn f0 Wdn Wup pmean fs lam ft : ℝ) (ht : 0 < t) (hpn : 0 < pn)
    (hpw : 0 < pw) (hphalf : 0 < phalf) (hra : 0 < ra) (hrn : 0 < rn) (hf0 : 0 < f0)
    (eWdn : Wdn = ra + rn) (eWup : Wup = (ra * pw + rn * pn) / phalf)
    (epmean : pmean = (ra * pw + rn * pn) / (ra + rn)) (efs : fs = pmean / (phalf + pmean))
    (elam : lam = (ra + rn) * (1 + pmean / phalf))
    (eft : ft = fs + (f0 - fs) * exp ((-lam) * t)) :
    deriv (fun t ↦ (ra * pw + rn * pn) / (ra + rn) / (phalf + (ra * pw + rn * pn) / (ra + rn)) + (f0 - (ra * pw + rn * pn) / (ra + rn) / (phalf + (ra * pw + rn * pn) / (ra + rn))) * exp ((-((ra + rn) * (1 + (ra * pw + rn * pn) / (ra + rn) / phalf))) * t)) t + Wdn * ft = Wup * (1 - ft) := by
  subst eft elam efs epmean eWup eWdn
  have hder : HasDerivAt (fun t ↦ (ra * pw + rn * pn) / (ra + rn) / (phalf + (ra * pw + rn * pn) / (ra + rn)) + (f0 - (ra * pw + rn * pn) / (ra + rn) / (phalf + (ra * pw + rn * pn) / (ra + rn))) * exp ((-((ra + rn) * (1 + (ra * pw + rn * pn) / (ra + rn) / phalf))) * t)) _ t :=
    (((hasDerivAt_id' _).const_mul (-((ra + rn) * (1 + (ra * pw + rn * pn) / (ra + rn) / phalf)))).exp.const_mul (f0 - (ra * pw + rn * pn) / (ra + rn) / (phalf + (ra * pw + rn * pn) / (ra + rn)))).const_add ((ra * pw + rn * pn) / (ra + rn) / (phalf + (ra * pw + rn * pn) / (ra + rn)))
  rw [hder.deriv]
  field_simp
  ring

/-- At the steady occupation fs, the net filling rate through channel a equals Jc = ra·rn/(ra + rn)·(pw − pn)/(phalf + pmean). -/
theorem steady_net_filling_rate_through_ammonia_channel (pn pw phalf ra rn pmean Jc fs : ℝ) (hpn : 0 < pn) (hpw : 0 < pw) (hphalf : 0 < phalf)
    (hra : 0 < ra) (hrn : 0 < rn) (epmean : pmean = (ra * pw + rn * pn) / (ra + rn))
    (eJc : Jc = ra * rn / (ra + rn) * (pw - pn) / (phalf + pmean))
    (efs : fs = pmean / (phalf + pmean)) :
    ra * (pw / phalf * (1 - fs) - fs) = Jc := by
  subst efs eJc epmean
  field_simp
  ring

/-- At the steady occupation fs, the net emptying rate through channel n equals the same Jc = ra·rn/(ra + rn)·(pw − pn)/(phalf + pmean). -/
theorem steady_net_emptying_rate_through_nitrogen_channel (pn pw phalf ra rn pmean Jc fs : ℝ) (hpn : 0 < pn) (hpw : 0 < pw) (hphalf : 0 < phalf)
    (hra : 0 < ra) (hrn : 0 < rn) (epmean : pmean = (ra * pw + rn * pn) / (ra + rn))
    (eJc : Jc = ra * rn / (ra + rn) * (pw - pn) / (phalf + pmean))
    (efs : fs = pmean / (phalf + pmean)) :
    rn * (fs - pn / phalf * (1 - fs)) = Jc := by
  subst efs eJc epmean
  field_simp
  ring

/-- With ra = rn·(ph/pcs)³ and the virtual pressure Ks·pa²·ps²/ph³ inserted, the rate-weighted mean of the virtual and actual nitrogen pressures equals (Ks·pa²·ps² + pcs³·pn)/(ph³ + pcs³). -/
theorem effective_pressure_under_mass_action_kinetics (pa ph pn ps rn pcs Ks : ℝ) (hpa : 0 < pa) (hph : 0 < ph) (hpn : 0 < pn) (hps : 0 < ps)
    (hrn : 0 < rn) (hpcs : 0 < pcs) (hKs : 0 < Ks) :
    (rn * (ph / pcs) ^ 3 * (Ks * pa ^ 2 * ps ^ 2 / ph ^ 3) + rn * pn) / (rn * (ph / pcs) ^ 3 + rn) = (Ks * pa ^ 2 * ps ^ 2 + pcs ^ 3 * pn) / (ph ^ 3 + pcs ^ 3) := by
  field_simp

/-- The relative departure (pw − pmean)/pw of the effective pressure from the virtual pressure equals channel n's share of the total emptying rate, rn/(ra + rn), times 1 − pn/pw. -/
theorem relative_departure_of_effective_from_virtual_pressure (pn pw ra rn pmean : ℝ) (hpn : 0 < pn) (hpw : 0 < pw) (hra : 0 < ra) (hrn : 0 < rn)
    (epmean : pmean = (ra * pw + rn * pn) / (ra + rn)) :
    (pw - pmean) / pw = rn / (ra + rn) * (1 - pn / pw) := by
  subst epmean
  field_simp
  ring

end ATwoStateSiliconSiteIn
